import Mathlib

/-!
# Kisliuk coverage law for precursor-mediated sticking

In Kisliuk's model a precursor, trapped equally on all sites, hops until it chemisorbs or desorbs; th is the coverage. Visiting an empty site, it chemisorbs with probability a and chemisorbs or desorbs with probability ps; visiting a filled site, it desorbs with probability q. If each visit independently finds a filled site with probability th, it ends the walk with probability ws. Ksym and Ks denote the Kisliuk parameter q/ps. Relative to zero coverage, fs is Kisliuk's sticking probability and gs the average for isolated, randomly filled site pairs.

In the Ns-site model, hops return with probability h, otherwise reaching all other sites equally; cs = Ns(1 − h)/(Ns − 1). There usym and vsym are the eventual chemisorption probabilities from empty and filled starts, Ds their equations' determinant, and Kc the effective Kisliuk parameter. The formulas for these quantities are taken as given.
-/

open Real

namespace KisliukCoverageLawForPrecursorMediated

/-- One minus the probabilities that a visit is a hop from an empty site or a hop from a filled site equals the probability ws = (1 − th)·ps + th·q that the visit ends the walk. -/
theorem walk_ending_probability_eq_one_sub_hop_probability (ps q th ws : ℝ) (hps : 0 < ps) (hq : 0 < q) (hth : 0 < th)
    (ews : ws = (1 - th) * ps + th * q) :
    1 - (1 - th) * (1 - ps) - th * (1 - q) = ws := by
  subst ews
  ring

/-- The chemisorption probability (1 − th)·a/ws of a trapped molecule, divided by its zero-coverage value a/ps, equals the Kisliuk expression (1 − th)/(1 − th + Ksym·th). -/
theorem sticking_ratio_eq_kisliuk_law (a ps q th Ksym ws : ℝ) (ha : 0 < a) (hps : 0 < ps) (hq : 0 < q) (hth : 0 < th)
    (hne : ws ≠ 0) (hne1 : 1 - th + Ksym * th ≠ 0) (eKsym : Ksym = q / ps)
    (ews : ws = (1 - th) * ps + th * q) :
    (1 - th) * a / ws / (a / ps) = (1 - th) / (1 - th + Ksym * th) := by
  subst ews eKsym
  field_simp

/-- The expression Ds for the determinant of the Ns-site model equals ps·q plus cs times ps·(1 − q)·(1 − th) + q·(1 − ps)·th. -/
theorem n_site_determinant_linear_in_hop_parameter (ps q th cs Ds : ℝ) (hps : 0 < ps) (hq : 0 < q) (hth : 0 < th) (hcs : 0 < cs)
    (eDs : Ds = (1 - th) * ps * (q + cs * (1 - q)) + th * q * (ps + cs * (1 - ps))) :
    Ds = ps * q + cs * (ps * (1 - q) * (1 - th) + q * (1 - ps) * th) := by
  subst eDs
  ring

/-- In the Ns-site model, the chemisorption probabilities from an empty and a filled start, weighted by 1 − th and th, add up to a·(1 − th)·(q + cs·(1 − q))/Ds. -/
theorem n_site_start_averaged_chemisorption_probability (a ps q th cs Ds usym vsym : ℝ) (ha : 0 < a) (hps : 0 < ps) (hq : 0 < q) (hth : 0 < th)
    (hcs : 0 < cs) (hne : Ds ≠ 0)
    (eDs : Ds = (1 - th) * ps * (q + cs * (1 - q)) + th * q * (ps + cs * (1 - ps)))
    (eusym : usym = a * (q + cs * (1 - q) * (1 - th)) / Ds)
    (evsym : vsym = a * cs * (1 - q) * (1 - th) / Ds) :
    (1 - th) * usym + th * vsym = a * (1 - th) * (q + cs * (1 - q)) / Ds := by
  subst evsym eusym eDs
  ring

/-- In the Ns-site model, the chemisorption probability averaged over the starting site and divided by its zero-coverage value a/ps has the Kisliuk form with the effective parameter Kc = Ksym·(ps + cs·(1 − ps))/(q + cs·(1 − q)). -/
theorem n_site_sticking_ratio_has_kisliuk_form (a ps q th cs Ksym Kc Ds usym vsym : ℝ) (ha : 0 < a) (hps : 0 < ps) (hq : 0 < q)
    (hth : 0 < th) (hcs : 0 < cs) (hne : q + cs * (1 - q) ≠ 0) (hne1 : Ds ≠ 0)
    (hne2 : 1 - th + Kc * th ≠ 0) (eKsym : Ksym = q / ps)
    (eKc : Kc = Ksym * (ps + cs * (1 - ps)) / (q + cs * (1 - q)))
    (eDs : Ds = (1 - th) * ps * (q + cs * (1 - q)) + th * q * (ps + cs * (1 - ps)))
    (eusym : usym = a * (q + cs * (1 - q) * (1 - th)) / Ds)
    (evsym : vsym = a * cs * (1 - q) * (1 - th) / Ds) :
    ((1 - th) * usym + th * vsym) / (a / ps) = (1 - th) / (1 - th + Kc * th) := by
  subst evsym eusym eDs eKc eKsym
  field_simp
  ring

/-- The effective parameter Kc minus the Kisliuk parameter Ksym equals Ksym·(1 − cs)·(ps − q)/(q + cs·(1 − q)). -/
theorem effective_parameter_sub_kisliuk_parameter (ps q cs Ksym Kc : ℝ) (hps : 0 < ps) (hq : 0 < q) (hcs : 0 < cs)
    (hne : q + cs * (1 - q) ≠ 0) (eKsym : Ksym = q / ps)
    (eKc : Kc = Ksym * (ps + cs * (1 - ps)) / (q + cs * (1 - q))) :
    Kc - Ksym = Ksym * (1 - cs) * (ps - q) / (q + cs * (1 - q)) := by
  subst eKc eKsym
  field_simp
  ring

/-- At cs = 1, where a hop lands on every site with equal probability, the expression for the effective parameter equals the Kisliuk parameter Ksym. -/
theorem effective_parameter_eq_kisliuk_parameter_for_uniform_hops (ps q Ksym : ℝ) (hps : 0 < ps) (hq : 0 < q) (hne : q + 1 * (1 - q) ≠ 0)
    (eKsym : Ksym = q / ps) :
    q / ps * (ps + 1 * (1 - ps)) / (q + 1 * (1 - q)) = Ksym := by
  subst eKsym
  ring

/-- At cs = 0, where the precursor stays on the site where it was trapped, the expression for the effective parameter equals 1, the Langmuir value. -/
theorem effective_parameter_eq_one_for_immobile_precursor (ps q : ℝ) (hps : 0 < ps) (hq : 0 < q) (hne : q + 0 * (1 - q) ≠ 0) :
    q / ps * (ps + 0 * (1 - ps)) / (q + 0 * (1 - q)) = 1 := by
  field_simp
  ring

/-- At cs = Ns/(Ns − 1), where every hop leaves its starting site, the expression for the effective parameter equals Ksym·(Ns − ps)/(Ns − q). -/
theorem effective_parameter_when_every_hop_leaves_its_site (ps q Ns Ksym : ℝ) (hps : 0 < ps) (hq : 0 < q) (hNs : 0 < Ns)
    (hne : q + Ns / (Ns - 1) * (1 - q) ≠ 0) (hne1 : Ns - 1 ≠ 0) (hne2 : Ns - q ≠ 0)
    (eKsym : Ksym = q / ps) :
    q / ps * (ps + Ns / (Ns - 1) * (1 - ps)) / (q + Ns / (Ns - 1) * (1 - q)) = Ksym * (Ns - ps) / (Ns - q) := by
  subst eKsym
  grind

/-- The Kisliuk ratio fs minus the average gs for randomly filled pairs, in which a hop lands on either site with probability 1/2, equals th·(1 − th)·(1 − Ks)·(th + Ks·(1 − th))/((1 + Ks)·(1 − th + Ks·th)). -/
theorem kisliuk_law_sub_random_pair_average (th Ks fs gs : ℝ) (hth : 0 < th) (hKs : 0 < Ks) (hne : 1 - th + Ks * th ≠ 0)
    (hne1 : (1 + Ks) * (1 - th + Ks * th) ≠ 0) (efs : fs = (1 - th) / (1 - th + Ks * th))
    (egs : gs = (1 - th) * (1 + th * (1 - Ks) / (1 + Ks))) :
    fs - gs = th * (1 - th) * (1 - Ks) * (th + Ks * (1 - th)) / ((1 + Ks) * (1 - th + Ks * th)) := by
  subst egs efs
  grind

/-- The derivative of the Kisliuk sticking ratio with respect to the coverage th is −Ks/(1 − th + Ks·th)². -/
theorem kisliuk_curve_slope (th Ks : ℝ) (hth : 0 < th) (hKs : 0 < Ks) (hne : 1 - th + Ks * th ≠ 0)
    (hne1 : (1 - th + Ks * th) ^ 2 ≠ 0) :
    deriv (fun th ↦ (1 - th) / (1 - th + Ks * th)) th = (-Ks) / (1 - th + Ks * th) ^ 2 := by
  have hder : HasDerivAt (fun th ↦ (1 - th) / (1 - th + Ks * th)) _ th :=
    ((hasDerivAt_id' _).const_sub 1).fun_div (((hasDerivAt_id' _).const_sub 1).fun_add ((hasDerivAt_id' _).const_mul Ks)) hne
  rw [hder.deriv]
  ring

/-- At the coverage 1/(1 + Ks), the Kisliuk sticking probability is half its zero-coverage value. -/
theorem kisliuk_ratio_eq_half_at_coverage_inv_one_add_parameter (Ks : ℝ) (hKs : 0 < Ks) (hne : 1 - 1 / (1 + Ks) + Ks * (1 / (1 + Ks)) ≠ 0) :
    (1 - 1 / (1 + Ks)) / (1 - 1 / (1 + Ks) + Ks * (1 / (1 + Ks))) = 1 / 2 := by
  grind

end KisliukCoverageLawForPrecursorMediated
